import Mathlib

/-!
# Oxygen atoms in a narrow slit: wall loss, diffusion and the density slope at the front

O atoms diffuse into a wide slit between two parallel walls a gap hh apart. They convert fresh wall at a sharp front, where their density is zero, and can be lost on the spent wall before it. The mean thermal speed is vv, the density at the entrance is nn, and rr is the probability that an atom striking spent wall fails to return to the gas as an O atom. Converting one wall removes qq atoms per unit area.

Premises are the loss rate λ = rr·vv/(2·hh) per atom and the diffusion coefficient D = 2·vv·hh/3, or D = gg·hh·vv with a general number gg. The inverse length κ = √(λ/D) is written k in the density profile, x is the depth from the entrance, and s is the depth of the front. The profile is steady for a fixed front.
-/

open Real

namespace OxygenAtomsInANarrowSlit

/-- The loss rate λ divided by the diffusion coefficient D = 2·vv·hh/3 is κ² = 3·rr/(4·hh²). The thermal speed cancels. -/
theorem loss_rate_div_diffusion_coefficient (rr vv hh : ℝ) (hrr : 0 < rr) (hvv : 0 < vv) (hhh : 0 < hh) :
    rr * vv / (2 * hh) / (2 * vv * hh / 3) = 3 * rr / (4 * hh ^ 2) := by
  field_simp
  ring

/-- With κ² = 3·rr/(4·hh²) and D = 2·vv·hh/3, the rate κ²·D·nn·hh/(2·qq) equals rr·nn·vv/(4·qq). This is the number of O atoms lost per unit time and unit area of spent wall at the entrance density, divided by qq. -/
theorem kappa_sq_form_eq_entrance_loss_per_capacity (rr vv hh nn qq : ℝ) (hrr : 0 < rr) (hvv : 0 < vv) (hhh : 0 < hh) (hnn : 0 < nn)
    (hqq : 0 < qq) :
    3 * rr / (4 * hh ^ 2) * (2 * vv * hh / 3) * nn * hh / (2 * qq) = rr * nn * vv / (4 * qq) := by
  field_simp

/-- For the density profile sinh(k(s − x))/sinh(ks), given relative to the entrance density, the negative derivative with respect to x at the front x = s is k/sinh(ks). -/
theorem neg_density_slope_at_front (s k : ℝ) (hs : 0 < s) (hk : 0 < k) :
    -deriv (fun x ↦ sinh (k * (s - x)) / sinh (k * s)) s = k / sinh (k * s) := by
  have hder : HasDerivAt (fun x ↦ sinh (k * (s - x)) / sinh (k * s)) _ s :=
    (((hasDerivAt_id' _).const_sub s).const_mul k).sinh.div_const (sinh (k * s))
  rw [hder.deriv]
  simp
  ring

/-- If the diffusion coefficient is gg·hh·vv, the loss rate λ divided by it is rr/(2·gg·hh²). -/
theorem loss_rate_div_general_diffusion_coefficient (rr vv hh gg : ℝ) (hrr : 0 < rr) (hvv : 0 < vv) (hhh : 0 < hh) (hgg : 0 < gg) :
    rr * vv / (2 * hh) / (gg * hh * vv) = rr / (2 * gg * hh ^ 2) := by
  field_simp

end OxygenAtomsInANarrowSlit
